import Mathlib

/-!
# Potential shift in an n-well strip tied at both ends

An n-well strip of length L is tied at both ends to the same supply potential through ties of zero resistance. Electrons collected from a particle track enter at a single point and lower the well potential. The strip has uniform resistance r per unit length, the current is steady, and no other current enters the well. J is the magnitude of the collected electron current, x the distance of its entry point from the tie at 0, and s the distance from that tie to the point where the potential is observed. The shift is the tie potential minus the local well potential. It is J·r·s·(L − x)/L between the tie at 0 and the entry point, and J·r·x·(L − s)/L between the entry point and the tie at L.
-/

open Real

namespace PotentialShiftInAnNWell

/-- The slope in s of the shift formula for the side toward the tie at 0, minus the slope of the formula for the other side, equals the collected current J when divided by the resistance per unit length. -/
theorem slope_difference_div_resistance_eq_current (s x L r J : ℝ) (hs : 0 < s) (hx : 0 < x) (hL : 0 < L) (hr : 0 < r) (hJ : 0 < J) :
    (deriv (fun s ↦ J * r * s * (L - x) / L) s - deriv (fun s ↦ J * r * x * (L - s) / L) s) / r = J := by
  have hder1 : HasDerivAt (fun s ↦ J * r * s * (L - x) / L) _ s :=
    (((hasDerivAt_id' _).const_mul (J * r)).mul_const (L - x)).div_const L
  have hder2 : HasDerivAt (fun s ↦ J * r * x * (L - s) / L) _ s :=
    (((hasDerivAt_id' _).const_sub L).const_mul (J * r * x)).div_const L
  rw [hder1.deriv, hder2.deriv]
  field_simp
  ring

/-- If the fraction (L − x)/L of the collected current leaves through the tie at 0 and the rest through the tie at L, the power dissipated in the strip is J²·r·x·(L − x)/L. -/
theorem dissipated_power_for_current_division (x L r J : ℝ) (hx : 0 < x) (hL : 0 < L) (hr : 0 < r) (hJ : 0 < J) :
    r * J ^ 2 * (((L - x) / L) ^ 2 * x + (1 - (L - x) / L) ^ 2 * (L - x)) = J ^ 2 * r * x * (L - x) / L := by
  field_simp
  ring

/-- The shift at the entry point, J·r·x·(L − x)/L, equals J·r/(4·L) times the difference between L² and (L − 2·x)². -/
theorem shift_at_entry_point_complete_square (x L r J : ℝ) (hx : 0 < x) (hL : 0 < L) (hr : 0 < r) (hJ : 0 < J) :
    J * r * x * (L - x) / L = J * r * (L ^ 2 - (L - 2 * x) ^ 2) / (4 * L) := by
  ring

end PotentialShiftInAnNWell
